import Mathlib

/-!
# Parabolic decay of a DRAM storage node through junction generation

A DRAM storage node, an n⁺ region in a p-type substrate, is discharged by thermal generation in the depletion region of its abrupt, one-sided junction. The generation rate per volume is uniform and constant, the storage capacitance is constant, and recombination, the junction's own charge and all other leakage are neglected. The total junction potential U, which is the reverse bias plus the built-in potential, then obeys dU/dt = −b√U.

Here t is the time, u0 is the value of U at t = 0, and u1 is its value at the lowest node voltage that is still read correctly. The decay coefficient is b = (q nᵢ A/(t_g C))·√(2ε/(qN)), with elementary charge q, intrinsic density nᵢ, junction area A, generation lifetime t_g, storage capacitance C, permittivity ε and acceptor density N.
-/

open Real

namespace ParabolicDecayOfADramStorage

/-- A junction potential that follows the parabola (√u0 − bt/2)² has the time derivative −b(√u0 − bt/2). -/
theorem deriv_parabolic_junction_potential (u0 b t : ℝ) (hu0 : 0 < u0) (hb : 0 < b) (ht : 0 < t) :
    deriv (fun t ↦ (√u0 - b * t / 2) ^ 2) t = (-b) * (√u0 - b * t / 2) := by
  have hder : HasDerivAt (fun t ↦ (√u0 - b * t / 2) ^ 2) _ t :=
    ((((hasDerivAt_id' _).const_mul b).div_const 2).const_sub (√u0)).fun_pow 2
  rw [hder.deriv]
  ring

/-- The ratio of the retention time 2(√u0 − √u1)/b to the constant-current estimate (u0 − u1)/(b√u0) is 2√u0/(√u0 + √u1), provided that the estimate is not zero. -/
theorem retention_time_div_constant_current_estimate (u0 u1 b : ℝ) (hu0 : 0 < u0) (hu1 : 0 < u1) (hb : 0 < b)
    (hne : (u0 - u1) / (b * √u0) ≠ 0) :
    2 * (√u0 - √u1) / b / ((u0 - u1) / (b * √u0)) = 2 * √u0 / (√u0 + √u1) := by
  grind

end ParabolicDecayOfADramStorage
